import Mathlib

/-!
# Depletion field and voltage formula of a junction termination extension with fixed charge

A p-type junction termination extension of active dose Ds lies on an n-type layer of doping Ns and permittivity es. The passivation carries a fixed positive sheet charge Qs, and qs is the elementary charge. The model is one-dimensional in the depth x, with extension and fixed charge as sheets at x = 0. No field leaves through the passivation. The depletion approximation holds, with depletion depth w smaller than the layer thickness.

The field in the depleted layer is −qs·Ns·(w − x)/es. With the extension emptied of holes, Gauss's law gives Qs − qs·Ds + qs·Ns·w = 0. Integrating the field and eliminating w gives (qs·Ds − Qs)²/(2·es·qs·Ns). This is the depletion voltage, the smallest nonnegative voltage (built-in part included) at which the extension holds no holes, only for Qs ≤ qs·Ds. For larger Qs the depletion voltage is zero.
-/

open Real

namespace DepletionFieldAndVoltageFormulaOf

/-- The derivative of the depletion field −qs·Ns·(w − x)/es with respect to the depth x equals qs·Ns/es, the donor charge density divided by the permittivity. -/
theorem depletion_field_gradient_eq_charge_density_div_permittivity (x w qs Ns es : ℝ) (hx : 0 < x) (hw : 0 < w) (hqs : 0 < qs) (hNs : 0 < Ns) (hes : 0 < es) :
    deriv (fun x ↦ (-qs) * Ns * (w - x) / es) x = qs * Ns / es := by
  have hder : HasDerivAt (fun x ↦ (-qs) * Ns * (w - x) / es) _ x :=
    (((hasDerivAt_id' _).const_sub w).const_mul ((-qs) * Ns)).div_const es
  rw [hder.deriv]
  ring

/-- The derivative of the voltage expression (qs·Ds − Qs)²/(2·es·qs·Ns) with respect to the fixed charge Qs equals (Qs − qs·Ds)/(es·qs·Ns). -/
theorem voltage_formula_slope_in_fixed_charge (qs Ns es Ds Qs : ℝ) (hqs : 0 < qs) (hNs : 0 < Ns) (hes : 0 < es) (hDs : 0 < Ds)
    (hQs : 0 < Qs) :
    deriv (fun Qs ↦ (qs * Ds - Qs) ^ 2 / (2 * es * qs * Ns)) Qs = (Qs - qs * Ds) / (es * qs * Ns) := by
  have hder : HasDerivAt (fun Qs ↦ (qs * Ds - Qs) ^ 2 / (2 * es * qs * Ns)) _ Qs :=
    (((hasDerivAt_id' _).const_sub (qs * Ds)).fun_pow 2).div_const (2 * es * qs * Ns)
  rw [hder.deriv]
  ring

end DepletionFieldAndVoltageFormulaOf
